import Mathlib

/-!
# Weight fluctuations and survival in pruned-enriched growth of star polymers

A star polymer grows monomer by monomer. In the model, each step multiplies its weight relative to the partition sum by an independent factor 2, 1/2 or 1, with probabilities s, 2s, 1 − 3s along stars grown without control and 2s, s, 1 − 3s along equally weighted stars. The factor's logarithm has mean l1 and mean square l2 in the first case, k1 and k2 in the second.

With pruning and enrichment, a chain leaves 0, 1 or 2 chains per step with probabilities s, 1 − 2s, s. The generating function of this number has the variable z; u is the probability that a chain's family survives a given number of steps.

For s → 0, with copies grown one after another, the length performs a walk. x is the current and t the target length, both as s times the monomer number; up and dn are the probabilities of reaching t from x when moving up or down.
-/

open Real

namespace WeightFluctuationsAndSurvivalInPruned

/-- Along stars grown without control, the mean factor per step is 1. -/
theorem mean_growth_factor_grown_stars (s : ℝ) (hs : 0 < s) :
    2 * s + 2 * s * (1 / 2) + (1 - 3 * s) = 1 := by
  ring

/-- Along stars grown without control, the mean square of the factor per step is 1 + 3s/2. -/
theorem mean_square_growth_factor_grown_stars (s : ℝ) (hs : 0 < s) :
    4 * s + 2 * s * (1 / 4) + (1 - 3 * s) = 1 + 3 * s / 2 := by
  ring

/-- Along stars grown without control, the logarithm of the factor has the variance s(3 − s)(ln 2)² per step. -/
theorem variance_log_factor_grown_stars (s l1 l2 : ℝ) (hs : 0 < s) (el1 : l1 = s * log 2 + 2 * s * log (1 / 2))
    (el2 : l2 = s * (log 2) ^ 2 + 2 * s * (log (1 / 2)) ^ 2) :
    l2 - l1 ^ 2 = s * (3 - s) * (log 2) ^ 2 := by
  subst el2 el1
  simp
  ring

/-- Along equally weighted stars, the logarithm of the factor has the mean s ln 2 per step. -/
theorem mean_log_factor_equally_weighted_stars (s k1 : ℝ) (hs : 0 < s) (ek1 : k1 = 2 * s * log 2 + s * log (1 / 2)) :
    k1 = s * log 2 := by
  subst ek1
  simp
  ring

/-- Along equally weighted stars, the logarithm of the factor has the variance s(3 − s)(ln 2)² per step. -/
theorem variance_log_factor_equally_weighted_stars (s k1 k2 : ℝ) (hs : 0 < s) (ek1 : k1 = 2 * s * log 2 + s * log (1 / 2))
    (ek2 : k2 = 2 * s * (log 2) ^ 2 + s * (log (1 / 2)) ^ 2) :
    k2 - k1 ^ 2 = s * (3 - s) * (log 2) ^ 2 := by
  subst ek2 ek1
  simp
  ring

/-- Along equally weighted stars, the mean factor per step is 1 + 3s/2. -/
theorem mean_growth_factor_equally_weighted_stars (s : ℝ) (hs : 0 < s) :
    2 * s * 2 + s * (1 / 2) + (1 - 3 * s) = 1 + 3 * s / 2 := by
  ring

/-- The generating function of the number of chains left by one chain has the derivative 1 with respect to z at z = 1. One chain thus leaves one chain per step on average. -/
theorem mean_offspring_number_eq_one (s : ℝ) (hs : 0 < s) :
    deriv (fun z ↦ s + (1 - 2 * s) * z + s * z ^ 2) 1 = 1 := by
  have hder : HasDerivAt (fun z ↦ s + (1 - 2 * s) * z + s * z ^ 2) _ 1 :=
    (((hasDerivAt_id' _).const_mul (1 - 2 * s)).const_add s).fun_add (((hasDerivAt_id' _).fun_pow 2).const_mul s)
  rw [hder.deriv]
  ring

/-- One minus the generating function at the extinction probability 1 − u equals u − su². This is the survival probability for one more step. -/
theorem survival_probability_after_one_more_step (s u : ℝ) (hs : 0 < s) (hu : 0 < u) :
    1 - (s + (1 - 2 * s) * (1 - u) + s * (1 - u) ^ 2) = u - s * u ^ 2 := by
  ring

/-- When the survival probability goes from u to u − su², its reciprocal increases by s/(1 − su), provided that neither u − su² nor 1 − su is zero. -/
theorem reciprocal_survival_probability_increment (s u : ℝ) (hs : 0 < s) (hu : 0 < u) (hne : u - s * u ^ 2 ≠ 0) (hne1 : 1 - s * u ≠ 0) :
    1 / (u - s * u ^ 2) - 1 / u = s / (1 - s * u) := by
  grind

/-- The success probability (1 + x)/(1 + t) of a walk moving up has a derivative with respect to x equal to up − dn, where dn is x/(1 + t). -/
theorem deriv_success_probability_moving_up (x t dn up : ℝ) (hx : 0 < x) (ht : 0 < t) (edn : dn = x / (1 + t))
    (eup : up = (1 + x) / (1 + t)) :
    deriv (fun x ↦ (1 + x) / (1 + t)) x = up - dn := by
  subst eup edn
  have hder : HasDerivAt (fun x ↦ (1 + x) / (1 + t)) _ x :=
    ((hasDerivAt_id' _).const_add 1).div_const (1 + t)
  rw [hder.deriv]
  ring

/-- The success probability x/(1 + t) of a walk moving down has a derivative with respect to x equal to up − dn, where up is (1 + x)/(1 + t). -/
theorem deriv_success_probability_moving_down (x t dn up : ℝ) (hx : 0 < x) (ht : 0 < t) (edn : dn = x / (1 + t))
    (eup : up = (1 + x) / (1 + t)) :
    deriv (fun x ↦ x / (1 + t)) x = up - dn := by
  subst eup edn
  have hder : HasDerivAt (fun x ↦ x / (1 + t)) _ x :=
    (hasDerivAt_id' _).div_const (1 + t)
  rw [hder.deriv]
  ring

end WeightFluctuationsAndSurvivalInPruned
